import Mathlib

/-!
# Algebra and calculus steps of the Breit–Rabi formula

An atom with electronic angular momentum J=1/2 and nuclear spin sI has, in a static field B along z, the Hamiltonian H = aa(I·J) + bb(gj·Jz+gi·Iz), with ħ=1. Here aa is the hyperfine constant, bb=μB·B (μB the Bohr magneton), and the electronic and nuclear moments are −gj·μB·J and −gi·μB·I.

Fup=sI+1/2 and Fdn=sI−1/2 are the total angular momenta F. With Ks=sI+1/2, Ws=aa·Ks is the zero-field splitting; xs=(gj−gi)·bb/Ws, also written x, is the dimensionless field.

H conserves mq=mJ+mI. Each block with |mq|<Ks couples the states |mJ,mI⟩ = |+1/2,mq−1/2⟩ and |−1/2,mq+1/2⟩. Their diagonal elements are Haa and Hbb respectively, Hab2 is the squared off-diagonal element, and Eplus, Eminus are the Breit–Rabi energies for Fup, Fdn. These expressions are taken as given. With u=mq/Ks, Rx=√(1+2ux+x²) is the block's level separation divided by Ws.

The theorems assume aa, bb, gj, gi, mq, sI, x and u positive.
-/

open Real

namespace AlgebraAndCalculusStepsOfThe

/-- For F = sI + 1/2, the value [F(F+1) − sI(sI+1) − 3/4]/2 of I·J equals sI/2. -/
theorem spin_product_in_upper_multiplet (sI Fup : ℝ) (hsI : 0 < sI) (eFup : Fup = sI + 1 / 2) :
    (Fup * (Fup + 1) - sI * (sI + 1) - 3 / 4) / 2 = sI / 2 := by
  subst eFup
  ring

/-- For F = sI − 1/2, the value [F(F+1) − sI(sI+1) − 3/4]/2 of I·J equals −(sI+1)/2. -/
theorem spin_product_in_lower_multiplet (sI Fdn : ℝ) (hsI : 0 < sI) (eFdn : Fdn = sI - 1 / 2) :
    (Fdn * (Fdn + 1) - sI * (sI + 1) - 3 / 4) / 2 = (-(sI + 1)) / 2 := by
  subst eFdn
  ring

/-- The energy aa·sI/2 + (gj/2 + gi·sI)·bb of the stretched state with projection +Ks equals the Breit–Rabi expression for F = sI + 1/2 with the square root replaced by 1 + xs. -/
theorem positive_stretched_energy_in_breit_rabi_form (aa bb gj gi sI Ks Ws xs : ℝ) (haa : 0 < aa) (hbb : 0 < bb) (hgj : 0 < gj) (hgi : 0 < gi)
    (hsI : 0 < sI) (eKs : Ks = sI + 1 / 2) (eWs : Ws = aa * Ks)
    (exs : xs = (gj - gi) * bb / Ws) :
    aa * sI / 2 + (gj / 2 + gi * sI) * bb = (-Ws) / (2 * (2 * sI + 1)) + gi * bb * Ks + Ws * (1 + xs) / 2 := by
  subst exs eWs eKs
  field_simp
  ring

/-- The energy aa·sI/2 − (gj/2 + gi·sI)·bb of the stretched state with projection −Ks equals the Breit–Rabi expression for F = sI + 1/2 with the square root replaced by 1 − xs. -/
theorem negative_stretched_energy_in_breit_rabi_form (aa bb gj gi sI Ks Ws xs : ℝ) (haa : 0 < aa) (hbb : 0 < bb) (hgj : 0 < gj) (hgi : 0 < gi)
    (hsI : 0 < sI) (eKs : Ks = sI + 1 / 2) (eWs : Ws = aa * Ks)
    (exs : xs = (gj - gi) * bb / Ws) :
    aa * sI / 2 - (gj / 2 + gi * sI) * bb = (-Ws) / (2 * (2 * sI + 1)) - gi * bb * Ks + Ws * (1 - xs) / 2 := by
  subst exs eWs eKs
  field_simp
  ring

/-- The diagonal element of the Hamiltonian in the state |+1/2, mq − 1/2⟩ equals −aa/4 + gi·bb·mq plus (Ws/2)(xs + mq/Ks). -/
theorem diagonal_element_for_mj_up (aa bb gj gi mq sI Haa Ks Ws xs : ℝ) (haa : 0 < aa) (hbb : 0 < bb) (hgj : 0 < gj)
    (hgi : 0 < gi) (hmq : 0 < mq) (hsI : 0 < sI)
    (eHaa : Haa = aa * (mq - 1 / 2) / 2 + bb * (gj / 2 + gi * (mq - 1 / 2)))
    (eKs : Ks = sI + 1 / 2) (eWs : Ws = aa * Ks) (exs : xs = (gj - gi) * bb / Ws) :
    Haa = (-aa) / 4 + gi * bb * mq + Ws * (xs + mq / Ks) / 2 := by
  subst exs eWs eKs eHaa
  field_simp
  ring

/-- The diagonal element of the Hamiltonian in the state |−1/2, mq + 1/2⟩ equals −aa/4 + gi·bb·mq minus (Ws/2)(xs + mq/Ks). -/
theorem diagonal_element_for_mj_down (aa bb gj gi mq sI Hbb Ks Ws xs : ℝ) (haa : 0 < aa) (hbb : 0 < bb) (hgj : 0 < gj)
    (hgi : 0 < gi) (hmq : 0 < mq) (hsI : 0 < sI)
    (eHbb : Hbb = (-aa) * (mq + 1 / 2) / 2 + bb * ((-gj) / 2 + gi * (mq + 1 / 2)))
    (eKs : Ks = sI + 1 / 2) (eWs : Ws = aa * Ks) (exs : xs = (gj - gi) * bb / Ws) :
    Hbb = (-aa) / 4 + gi * bb * mq - Ws * (xs + mq / Ks) / 2 := by
  subst exs eWs eKs eHbb
  field_simp
  ring

/-- The squared off-diagonal element of a block, aa²[sI(sI+1) − (mq − 1/2)(mq + 1/2)]/4, equals Ws²[1 − (mq/Ks)²]/4. -/
theorem squared_off_diagonal_element (aa mq sI Hab2 Ks Ws : ℝ) (haa : 0 < aa) (hmq : 0 < mq) (hsI : 0 < sI)
    (eHab2 : Hab2 = aa ^ 2 * (sI * (sI + 1) - (mq - 1 / 2) * (mq + 1 / 2)) / 4)
    (eKs : Ks = sI + 1 / 2) (eWs : Ws = aa * Ks) :
    Hab2 = Ws ^ 2 * (1 - (mq / Ks) ^ 2) / 4 := by
  subst eWs eKs eHab2
  field_simp
  ring

/-- The two Breit–Rabi energies with the same projection mq add up to the sum of the two diagonal elements of their block. -/
theorem breit_rabi_energies_sum_to_block_trace (aa bb gj gi mq sI Ks Ws xs Eminus Eplus Haa Hbb : ℝ) (haa : 0 < aa) (hbb : 0 < bb)
    (hgj : 0 < gj) (hgi : 0 < gi) (hmq : 0 < mq) (hsI : 0 < sI) (eKs : Ks = sI + 1 / 2)
    (eWs : Ws = aa * Ks) (exs : xs = (gj - gi) * bb / Ws)
    (eEminus : Eminus = (-Ws) / (2 * (2 * sI + 1)) + gi * bb * mq - Ws * √(1 + 4 * mq * xs / (2 * sI + 1) + xs ^ 2) / 2)
    (eEplus : Eplus = (-Ws) / (2 * (2 * sI + 1)) + gi * bb * mq + Ws * √(1 + 4 * mq * xs / (2 * sI + 1) + xs ^ 2) / 2)
    (eHaa : Haa = aa * (mq - 1 / 2) / 2 + bb * (gj / 2 + gi * (mq - 1 / 2)))
    (eHbb : Hbb = (-aa) * (mq + 1 / 2) / 2 + bb * ((-gj) / 2 + gi * (mq + 1 / 2))) :
    Eplus + Eminus = Haa + Hbb := by
  subst eHbb eHaa eEplus eEminus exs eWs eKs
  field_simp
  ring

/-- The level separation of a block in units of Ws, √(1 + 2ux + x²), has derivative (x + u)/Rx with respect to the dimensionless field x. -/
theorem field_derivative_of_level_separation (x u Rx : ℝ) (hx : 0 < x) (hu : 0 < u) (eRx : Rx = √(1 + 2 * u * x + x ^ 2)) :
    deriv (fun x ↦ √(1 + 2 * u * x + x ^ 2)) x = (x + u) / Rx := by
  subst eRx
  have hder : HasDerivAt (fun x ↦ √(1 + 2 * u * x + x ^ 2)) _ x :=
    ((((hasDerivAt_id' _).const_mul (2 * u)).const_add 1).fun_add ((hasDerivAt_id' _).fun_pow 2)).sqrt (by positivity)
  rw [hder.deriv]
  ring

/-- At x = 0, the derivative with respect to x of the level separation in units of Ws equals u. -/
theorem level_separation_slope_at_zero_field (u : ℝ) (hu : 0 < u) :
    deriv (fun x ↦ √(1 + 2 * u * x + x ^ 2)) 0 = u := by
  have hder : HasDerivAt (fun x ↦ √(1 + 2 * u * x + x ^ 2)) _ 0 :=
    ((((hasDerivAt_id' _).const_mul (2 * u)).const_add 1).fun_add ((hasDerivAt_id' _).fun_pow 2)).sqrt (by positivity)
  rw [hder.deriv]
  norm_num

/-- At x = −u, the expression √(1 + 2ux + x²) for the level separation in units of Ws takes the value √(1 − u²). -/
theorem level_separation_at_x_eq_neg_u (u : ℝ) (hu : 0 < u) :
    √(1 - 2 * u * u + u ^ 2) = √(1 - u ^ 2) := by
  ring

/-- The shift of the upper level of a block from the diagonal element Haa, which in units of Ws is (√(1 + 2ux + x²) − x − u)/2, has derivative −(1 − (x + u)/Rx)/2 with respect to x. -/
theorem field_derivative_of_shift_from_diagonal_energy (x u Rx : ℝ) (hx : 0 < x) (hu : 0 < u) (eRx : Rx = √(1 + 2 * u * x + x ^ 2)) :
    deriv (fun x ↦ (√(1 + 2 * u * x + x ^ 2) - x - u) / 2) x = (-(1 - (x + u) / Rx)) / 2 := by
  subst eRx
  have hder : HasDerivAt (fun x ↦ (√(1 + 2 * u * x + x ^ 2) - x - u) / 2) _ x :=
    (((((((hasDerivAt_id' _).const_mul (2 * u)).const_add 1).fun_add ((hasDerivAt_id' _).fun_pow 2)).sqrt (by positivity)).fun_sub (hasDerivAt_id' _)).sub_const u).div_const 2
  rw [hder.deriv]
  ring

end AlgebraAndCalculusStepsOfThe
